import Mathlib

/-!
# Bending of a resist line beside receding rinse water

A long, uniform, linearly elastic resist line of height HH and width b is clamped at its foot. Water stands on one side up to the contact line at height hh; the other side is dry. The water pressure lies below the gas pressure by P, which stays constant as the water recedes. This pressure difference is the only load, and the line bends with small slopes. D = Ey·b³/(12(1 − nu²)) is the bending stiffness per unit length along the line, with Young's modulus Ey and Poisson's ratio nu. At height z above the foot, the wet part is deflected toward the water by P·z²(6hh² − 4hh·z + z²)/(24D). The tip deflection is P·hh³(4HH − hh)/(24D). The filling t is the ratio of water height to line height.
-/

open Real

namespace BendingOfAResistLineBeside

/-- At the contact line, z = hh, the deflection formula for the wet part gives P·hh⁴/(8D). -/
theorem deflection_at_contact_line (hh P D : ℝ) (hhh : 0 < hh) (hP : 0 < P) (hD : 0 < D) :
    P * hh ^ 2 * (6 * hh ^ 2 - 4 * hh * hh + hh ^ 2) / (24 * D) = P * hh ^ 4 / (8 * D) := by
  ring

/-- The derivative of the wet part's deflection with respect to the height z, taken at the contact line, is P·hh³/(6D). -/
theorem slope_at_contact_line (hh P D : ℝ) (hhh : 0 < hh) (hP : 0 < P) (hD : 0 < D) :
    deriv (fun z ↦ P * z ^ 2 * (6 * hh ^ 2 - 4 * hh * z + z ^ 2) / (24 * D)) hh = P * hh ^ 3 / (6 * D) := by
  have hder : HasDerivAt (fun z ↦ P * z ^ 2 * (6 * hh ^ 2 - 4 * hh * z + z ^ 2) / (24 * D)) _ hh :=
    ((((hasDerivAt_id' _).fun_pow 2).const_mul P).fun_mul ((((hasDerivAt_id' _).const_mul (4 * hh)).const_sub (6 * hh ^ 2)).fun_add ((hasDerivAt_id' _).fun_pow 2))).div_const (24 * D)
  rw [hder.deriv]
  ring

/-- With the bending stiffness written out in terms of Young's modulus, Poisson's ratio and the line width, the tip deflection becomes P·hh³(4HH − hh)(1 − nu²)/(2Ey·b³). -/
theorem tip_deflection_from_elastic_constants (hh HH P b Ey nu : ℝ) (hhh : 0 < hh) (hHH : 0 < HH) (hP : 0 < P) (hb : 0 < b)
    (hEy : 0 < Ey) (hnu : 0 < nu) (hne : 24 * (Ey * b ^ 3 / (12 * (1 - nu ^ 2))) ≠ 0)
    (hne1 : 12 * (1 - nu ^ 2) ≠ 0) :
    P * hh ^ 3 * (4 * HH - hh) / (24 * (Ey * b ^ 3 / (12 * (1 - nu ^ 2)))) = P * hh ^ 3 * (4 * HH - hh) * (1 - nu ^ 2) / (2 * Ey * b ^ 3) := by
  field_simp
  ring

/-- At constant pressure deficit, the derivative of the tip deflection with respect to the water height is P·hh²(3HH − hh)/(6D). -/
theorem deriv_tip_deflection_wrt_water_height (hh HH P D : ℝ) (hhh : 0 < hh) (hHH : 0 < HH) (hP : 0 < P) (hD : 0 < D) :
    deriv (fun hh ↦ P * hh ^ 3 * (4 * HH - hh) / (24 * D)) hh = P * hh ^ 2 * (3 * HH - hh) / (6 * D) := by
  have hder : HasDerivAt (fun hh ↦ P * hh ^ 3 * (4 * HH - hh) / (24 * D)) _ hh :=
    ((((hasDerivAt_id' _).fun_pow 3).const_mul P).fun_mul ((hasDerivAt_id' _).const_sub (4 * HH))).div_const (24 * D)
  rw [hder.deriv]
  ring

/-- The tip deflection at filling t, divided by the tip deflection at full filling, is t³(4 − t)/3. -/
theorem tip_deflection_fraction_at_filling (HH P D t : ℝ) (hHH : 0 < HH) (hP : 0 < P) (hD : 0 < D) (ht : 0 < t)
    (hne : P * HH ^ 3 * (4 * HH - HH) / (24 * D) ≠ 0) :
    P * (t * HH) ^ 3 * (4 * HH - t * HH) / (24 * D) / (P * HH ^ 3 * (4 * HH - HH) / (24 * D)) = t ^ 3 * (4 - t) / 3 := by
  field_simp
  ring

/-- When the water stands at half the line height, the tip deflection is 7/48 of its value at full filling. -/
theorem tip_deflection_fraction_at_half_filling (HH P D : ℝ) (hHH : 0 < HH) (hP : 0 < P) (hD : 0 < D)
    (hne : P * HH ^ 3 * (4 * HH - HH) / (24 * D) ≠ 0) :
    P * (HH / 2) ^ 3 * (4 * HH - HH / 2) / (24 * D) / (P * HH ^ 3 * (4 * HH - HH) / (24 * D)) = 7 / 48 := by
  field_simp
  ring

end BendingOfAResistLineBeside
